import Mathlib

/-!
# Stokes flow past a sphere with slip: surface values and the slip correction

A Newtonian incompressible fluid of viscosity eta creeps past a fixed rigid sphere of radius a, with distant speed V. The surface is impermeable, and the tangential velocity there is b/eta times the shear stress, b being the slip length. With r the distance from the centre and th the polar angle from the stream direction, the theorems take as given the radial velocity

v_r = V cos(th) (1 + kap·a/r + δ·a³/r³)

and the pressure in excess of its distant value

p − p∞ = eta·V·kap·a·cos(th)/r²,

where kap = −3(1 + 2b/a)/(2(1 + 3b/a)) and δ = 1/(2(1 + 3b/a)). The drag is 6π·eta·a·V/Cx, where Cx = (1 + 3x)/(1 + 2x) is the slip correction and x = b/a. The theorems assume that a, b, eta, V, th and x are positive.
-/

open Real

namespace StokesFlowPastASphereWith

/-- The given radial velocity v_r is zero on the surface r = a of the sphere. -/
theorem radial_velocity_vanishes_on_surface (a b V th : ℝ) (ha : 0 < a) (hb : 0 < b) (hV : 0 < V) (hth : 0 < th) :
    V * cos th * (1 + (-3) * (1 + 2 * b / a) / (2 * (1 + 3 * b / a)) * a / a + 1 / (2 * (1 + 3 * b / a)) * a ^ 3 / a ^ 3) = 0 := by
  field_simp
  ring

/-- For the given pressure and radial velocity, the normal stress without the contribution of the distant pressure, −(p − p∞) + 2·eta·∂v_r/∂r, equals eta·V·(6 + 3·kap)·cos(th)/a at r = a. -/
theorem excess_normal_stress_on_surface (a b eta V th kap : ℝ) (ha : 0 < a) (hb : 0 < b) (heta : 0 < eta) (hV : 0 < V)
    (hth : 0 < th) (ekap : kap = (-3) * (1 + 2 * b / a) / (2 * (1 + 3 * b / a))) :
    (-(eta * V * ((-3) * (1 + 2 * b / a) / (2 * (1 + 3 * b / a))) * a * cos th / a ^ 2)) + 2 * eta * deriv (fun r ↦ V * cos th * (1 + (-3) * (1 + 2 * b / a) / (2 * (1 + 3 * b / a)) * a / r + 1 / (2 * (1 + 3 * b / a)) * a ^ 3 / r ^ 3)) a = eta * V * (6 + 3 * kap) * cos th / a := by
  subst ekap
  have hder : HasDerivAt (fun r ↦ V * cos th * (1 + (-3) * (1 + 2 * b / a) / (2 * (1 + 3 * b / a)) * a / r + 1 / (2 * (1 + 3 * b / a)) * a ^ 3 / r ^ 3)) _ a :=
    ((((hasDerivAt_const _ ((-3) * (1 + 2 * b / a) / (2 * (1 + 3 * b / a)) * a)).fun_div (hasDerivAt_id' _) (by positivity)).const_add 1).fun_add ((hasDerivAt_const _ (1 / (2 * (1 + 3 * b / a)) * a ^ 3)).fun_div ((hasDerivAt_id' _).fun_pow 3) (by positivity))).const_mul (V * cos th)
  rw [hder.deriv]
  field_simp
  ring

/-- The slip correction Cx = (1 + 3x)/(1 + 2x) equals the linear form 1 + x minus the remainder 2x²/(1 + 2x). -/
theorem slip_correction_eq_linear_form_minus_remainder (x Cx : ℝ) (hx : 0 < x) (eCx : Cx = (1 + 3 * x) / (1 + 2 * x)) :
    Cx = 1 + x - 2 * x ^ 2 / (1 + 2 * x) := by
  subst eCx
  field_simp
  ring

end StokesFlowPastASphereWith
